import Mathlib

/-!
# Nuclear spin relaxation: transition factors, Korringa's relation and anisotropy from stripe fluctuations

A nucleus relaxes through hyperfine coupling to electron spins at temperature T; w = 1/(T₁T).

First theorem: z is the nuclear spin I, x its magnetic quantum number m.

Second theorem: independent electrons have isotropic on-site coupling of magnitude u; v = gμ_B; z is the density of states per site and spin. Premises: the Knight shift Kₛ has magnitude uvz/2, and w = πħγₙ²k_B·u²z², with nuclear gyromagnetic ratio γₙ.

Third theorem: in a model of ⁷⁵As in BaFe₂As₂, spin fluctuations peak at two equivalent stripe wave vectors. v is the stiffness (inverse squared correlation length) of the spin component along the layer normal c, u that of the component along the stripe wave vector. Premise (leading peak terms only): in common units, w is 1/v + 2/u for a field along the in-plane axis a, and 2/v along c.
-/

open Real

namespace NuclearSpinRelaxationTransitionFactorsKorringa

/-- The factor (I − m)(I + m + 1) of the transition m → m + 1 minus the factor (I + m)(I − m + 1) of the transition m → m − 1 equals −2m. -/
theorem upward_minus_downward_transition_factor (z x : ℝ) (hz : 0 < z) :
    (z - x) * (z + x + 1) - (z + x) * (z - x + 1) = (-2) * x := by
  ring

/-- The squared Knight shift (uvz/2)² divided by πu²z², which is the Korringa product T₁TKₛ² times ħγₙ²k_B, equals (gμ_B)²/(4π). The hyperfine coupling and the density of states cancel. -/
theorem coupling_and_density_of_states_cancel_in_korringa_product (u v z : ℝ) (hu : 0 < u) (hv : 0 < v) (hz : 0 < z) :
    (u * v * z / 2) ^ 2 / (π * u ^ 2 * z ^ 2) = v ^ 2 / (4 * π) := by
  field_simp
  ring

/-- With the leading peak expressions for the rates, the ratio of the rate for a field along a to that for a field along c, minus 1/2, equals v/u: the stiffness of the c spin component over that of the component along the stripe wave vector. -/
theorem leading_peak_anisotropy_minus_half_eq_stiffness_ratio (u v : ℝ) (hu : 0 < u) (hv : 0 < v) :
    (1 / v + 2 / u) / (2 / v) - 1 / 2 = v / u := by
  field_simp
  ring

end NuclearSpinRelaxationTransitionFactorsKorringa
